import Mathlib

/-!
# Current-driven domain wall with non-adiabatic torque: steady velocity and breakdown identities

A domain wall in a ferromagnetic track obeys the Landau–Lifshitz–Gilbert equation with spin-transfer torques, without field or pinning. The trial shape tan(θ/2) = exp((x−q)/Dw) has position q, width Dw and uniform tilt ph; its equations of motion are taken as premises.

Aa is the exchange stiffness, Ka and Kb the easy- and hard-axis constants, Sp the saturation magnetization over the gyromagnetic ratio; oms = Kb/Sp, ks = Kb/Ka, rr = √(1+ks). als is the damping, bs the non-adiabaticity, dd = bs−als, us the spin drift velocity, and Cs = 12/(π²·als·Sp). pdS and qdS are the time derivatives of ph and q. Dph is the stationary width at tilt ph, and uph the drift velocity keeping that tilt stationary. In the tilt identity sn is sin²(ph); in the tail identity it is λ²·Aa/Ka, for a wall tail proportional to exp(λx).
-/

open Real

namespace CurrentDrivenDomainWallWithNon

/-- The tilt identity: 4/(1 + rr)² exceeds or equals 4·sn·(1 − sn)/(1 + (rr² − 1)·sn), the squared reduced drive of a steady wall with sn = sin²(ph), by exactly 4·(1 − (1 + rr)·sn)²/((1 + rr)²·(1 + (rr² − 1)·sn)) when the denominators are positive. The equality for this difference holds for all positive sn and rr with nonzero denominators. -/
theorem tilt_drive_squared_complete_square (sn rr : ℝ) (hsn : 0 < sn) (hrr : 0 < rr) (hne : 1 + (rr ^ 2 - 1) * sn ≠ 0)
    (hne1 : (1 + rr) ^ 2 * (1 + (rr ^ 2 - 1) * sn) ≠ 0) :
    4 / (1 + rr) ^ 2 - 4 * sn * (1 - sn) / (1 + (rr ^ 2 - 1) * sn) = 4 * (1 - (1 + rr) * sn) ^ 2 / ((1 + rr) ^ 2 * (1 + (rr ^ 2 - 1) * sn)) := by
  grind

/-- The tail identity: for positive sn and rr, the expression (rr² − sn)·(sn − 1)/sn, which gives the scaled square of the wall velocity relative to the drift for an exponential tail, equals (rr − 1)² − (sn − rr)²/sn. -/
theorem tail_velocity_squared_complete_square (sn rr : ℝ) (hsn : 0 < sn) (hrr : 0 < rr) :
    (rr ^ 2 - sn) * (sn - 1) / sn = (rr - 1) ^ 2 - (sn - rr) ^ 2 / sn := by
  field_simp
  ring

/-- For bs > als and positive drift and tilt, the explicit tilt rate pdS and wall velocity qdS satisfy the reduced equation belonging to the position coordinate, pdS + als·qdS/Dw = bs·us/Dw. -/
theorem solved_rates_satisfy_position_equation (Kb Sp als dd us ph Dw bs oms pdS qdS : ℝ) (hKb : 0 < Kb) (hSp : 0 < Sp) (hals : 0 < als)
    (hdd : 0 < dd) (hus : 0 < us) (hph : 0 < ph) (hDw : 0 < Dw) (ebs : bs = als + dd)
    (eoms : oms = Kb / Sp)
    (epdS : pdS = ((bs - als) * us / Dw - als * oms * sin (2 * ph)) / (1 + als ^ 2))
    (eqdS : qdS = ((1 + als * bs) * us + oms * Dw * sin (2 * ph)) / (1 + als ^ 2)) :
    pdS + als * qdS / Dw = bs * us / Dw := by
  subst eqdS epdS eoms ebs
  field_simp
  ring

/-- For bs > als and positive drift and tilt, the explicit tilt rate pdS and wall velocity qdS satisfy the reduced equation belonging to the tilt coordinate, qdS − als·Dw·pdS = us + oms·Dw·sin(2·ph). -/
theorem solved_rates_satisfy_tilt_equation (Kb Sp als dd us ph Dw oms bs pdS qdS : ℝ) (hKb : 0 < Kb) (hSp : 0 < Sp) (hals : 0 < als)
    (hdd : 0 < dd) (hus : 0 < us) (hph : 0 < ph) (hDw : 0 < Dw) (eoms : oms = Kb / Sp)
    (ebs : bs = als + dd)
    (epdS : pdS = ((bs - als) * us / Dw - als * oms * sin (2 * ph)) / (1 + als ^ 2))
    (eqdS : qdS = ((1 + als * bs) * us + oms * Dw * sin (2 * ph)) / (1 + als ^ 2)) :
    qdS - als * Dw * pdS = us + oms * Dw * sin (2 * ph) := by
  subst eqdS epdS ebs eoms
  field_simp
  ring

/-- For bs > als and a positive tilt ph, the wall velocity of the reduced model at the stationary width Dph and the drift velocity uph = als·oms·Dph·sin(2·ph)/(bs − als) equals bs·uph/als. -/
theorem steady_velocity_eq_beta_drift_over_alpha (Aa Ka Kb Sp als dd ph Dph bs oms uph : ℝ) (hAa : 0 < Aa) (hKa : 0 < Ka) (hKb : 0 < Kb)
    (hSp : 0 < Sp) (hals : 0 < als) (hdd : 0 < dd) (hph : 0 < ph)
    (hne : Ka + Kb * (sin ph) ^ 2 ≠ 0) (hne1 : bs - als ≠ 0)
    (eDph : Dph = √(Aa / (Ka + Kb * (sin ph) ^ 2))) (ebs : bs = als + dd)
    (eoms : oms = Kb / Sp) (euph : uph = als * oms * Dph * sin (2 * ph) / (bs - als)) :
    ((1 + als * (als + dd)) * uph + Kb / Sp * Dph * sin (2 * ph)) / (1 + als ^ 2) = bs * uph / als := by
  subst euph eoms ebs eDph
  field_simp
  ring

/-- At a fixed positive tilt ph, the derivative of the width's rate of change Cs·(Aa/Dw − Dw·(Ka + Kb·sin²(ph))) with respect to Dw, taken at the stationary width Dph, equals −2·Cs·Ka·(1 + ks·sin²(ph)). -/
theorem width_rate_derivative_at_stationary_width (Aa Ka Kb Sp als ph Cs Dph ks : ℝ) (hAa : 0 < Aa) (hKa : 0 < Ka) (hKb : 0 < Kb)
    (hSp : 0 < Sp) (hals : 0 < als) (hph : 0 < ph) (hne : Ka + Kb * (sin ph) ^ 2 ≠ 0)
    (hne1 : Dph ≠ 0) (eCs : Cs = 12 / (π ^ 2 * als * Sp))
    (eDph : Dph = √(Aa / (Ka + Kb * (sin ph) ^ 2))) (eks : ks = Kb / Ka) :
    deriv (fun Dw ↦ 12 / (π ^ 2 * als * Sp) * (Aa / Dw - Dw * (Ka + Kb * (sin ph) ^ 2))) Dph = (-2) * Cs * Ka * (1 + ks * (sin ph) ^ 2) := by
  subst eks eDph eCs
  have hder : HasDerivAt (fun Dw ↦ 12 / (π ^ 2 * als * Sp) * (Aa / Dw - Dw * (Ka + Kb * (sin ph) ^ 2))) _ (√(Aa / (Ka + Kb * (sin ph) ^ 2))) :=
    (((hasDerivAt_const _ Aa).fun_div (hasDerivAt_id' _) (by positivity)).fun_sub ((hasDerivAt_id' _).mul_const (Ka + Kb * (sin ph) ^ 2))).const_mul (12 / (π ^ 2 * als * Sp))
  rw [hder.deriv]
  grind

end CurrentDrivenDomainWallWithNon
